import Mathlib

/-!
# Peel moment and interfacial compliance of a bonded pair of layers

Layer 1 lies on layer 2, joined by a thin adhesive. Both are linear elastic beams without external load, at a uniform temperature changed from the stress-free state. Far from the edges the adhesive carries no stress, and the layers share one curvature and have equal strain at the interface.

For layer i = 1, 2, Hi is the thickness, Yi the Young's modulus along the layer, si the free thermal strain (expansion coefficient times temperature change) and qi = Yi·Hi³/12 the bending stiffness per unit width. aq is the sum of the axial compliances 1/(Yi·Hi). Pq is the interior axial force in layer 1 per unit width, tension positive, and Kq the common interior curvature, the second derivative of the upward deflection with respect to position along the layers.
-/

open Real

namespace PeelMomentAndInterfacialComplianceOf

/-- The interior bending moment of layer 1, less half its thickness times its axial force, equals Pq·(H2·q1 − H1·q2)/(2(q1 + q2)). By the moment balance of layer 1, this difference is the first moment of the peel stress (positive in tension) over an edge zone, with position measured inward from the edge. -/
theorem peel_moment_eq_of_interior_force_and_curvature (H1 H2 Y1 Y2 s1 s2 aq q1 q2 Pq Kq : ℝ) (hH1 : 0 < H1) (hH2 : 0 < H2) (hY1 : 0 < Y1)
    (hY2 : 0 < Y2) (hs1 : 0 < s1) (hs2 : 0 < s2) (eaq : aq = 1 / (Y1 * H1) + 1 / (Y2 * H2))
    (eq1 : q1 = Y1 * H1 ^ 3 / 12) (eq2 : q2 = Y2 * H2 ^ 3 / 12)
    (ePq : Pq = (s2 - s1) / (aq + (H1 + H2) ^ 2 / (4 * (q1 + q2))))
    (eKq : Kq = Pq * (H1 + H2) / (2 * (q1 + q2))) :
    q1 * Kq - H1 * Pq / 2 = Pq * (H2 * q1 - H1 * q2) / (2 * (q1 + q2)) := by
  subst eKq ePq eq2 eq1 eaq
  field_simp
  ring

/-- The interfacial compliance (strain difference at the interface per unit axial force) of two layers bending separately, less the part removed by the peel moment that equalizes their curvatures, equals the compliance of the pair bending with a common curvature. -/
theorem compliance_with_peel_coupling_eq_common_curvature_compliance (H1 H2 Y1 Y2 aq q1 q2 : ℝ) (hH1 : 0 < H1) (hH2 : 0 < H2) (hY1 : 0 < Y1) (hY2 : 0 < Y2)
    (eaq : aq = 1 / (Y1 * H1) + 1 / (Y2 * H2)) (eq1 : q1 = Y1 * H1 ^ 3 / 12)
    (eq2 : q2 = Y2 * H2 ^ 3 / 12) :
    aq + H1 ^ 2 / (4 * q1) + H2 ^ 2 / (4 * q2) - (H1 / (2 * q1) - H2 / (2 * q2)) ^ 2 / (1 / q1 + 1 / q2) = aq + (H1 + H2) ^ 2 / (4 * (q1 + q2)) := by
  subst eq2 eq1 eaq
  field_simp
  ring

end PeelMomentAndInterfacialComplianceOf
